import Mathlib

/-!
# Bounds on the stiffness and permittivity of a porous film

A film consists of an isotropic, linear elastic and dielectric matrix with empty pores of volume fraction por; its effective properties are isotropic. The matrix has bulk modulus Ks, shear modulus Gs, longitudinal modulus Ms = Ks + 4Gs/3 and relative permittivity kms. Constant trial polarisations give bounds on the effective constants. The trial stress has amplitude t per unit mean dilatation or shear strain, with optimal values tK and tG; tP is the optimal electric amplitude per unit mean field. KU is the upper bound on the bulk modulus, Bs a dimensionless combination of Ks and Gs, and Pms the least porosity at film permittivity ks.

A spherical cell has an empty core of radius ra and outer radius rb. At distance r from its centre, ucell = r + bcell/r² is the radial displacement, scaled to unit linear coefficient, and scell the radial stress.
-/

open Real

namespace BoundsOnTheStiffnessAndPermittivity

/-- The derivative of the trial bound on the bulk modulus with respect to the stress amplitude t is 2·por·(t/tK − 1). -/
theorem deriv_bulk_bound_wrt_trial_stress (Ks Gs por t Ms tK : ℝ) (hKs : 0 < Ks) (hGs : 0 < Gs) (hpor : 0 < por) (ht : 0 < t)
    (hne : 1 / Ks - (1 - por) / Ms ≠ 0) (hne1 : tK ≠ 0) (eMs : Ms = Ks + 4 * Gs / 3)
    (etK : tK = 1 / (1 / Ks - (1 - por) / Ms)) :
    deriv (fun t ↦ Ks - 2 * por * t + por * t ^ 2 * (1 / Ks - (1 - por) / (Ks + 4 * Gs / 3))) t = 2 * por * (t / tK - 1) := by
  subst etK eMs
  have hder : HasDerivAt (fun t ↦ Ks - 2 * por * t + por * t ^ 2 * (1 / Ks - (1 - por) / (Ks + 4 * Gs / 3))) _ t :=
    (((hasDerivAt_id' _).const_mul (2 * por)).const_sub Ks).fun_add ((((hasDerivAt_id' _).fun_pow 2).const_mul por).mul_const (1 / Ks - (1 - por) / (Ks + 4 * Gs / 3)))
  rw [hder.deriv]
  field_simp
  ring

/-- At the stress amplitude tK, the trial bound on the bulk modulus takes the closed form KU. -/
theorem bulk_bound_at_optimal_trial_stress (Ks Gs por KU Ms tK : ℝ) (hKs : 0 < Ks) (hGs : 0 < Gs) (hpor : 0 < por)
    (hne : 1 / Ks - (1 - por) / Ms ≠ 0)
    (eKU : KU = 4 * Gs * Ks * (1 - por) / (4 * Gs + 3 * por * Ks))
    (eMs : Ms = Ks + 4 * Gs / 3) (etK : tK = 1 / (1 / Ks - (1 - por) / Ms)) :
    Ks - 2 * por * tK + por * tK ^ 2 * (1 / Ks - (1 - por) / (Ks + 4 * Gs / 3)) = KU := by
  subst etK eMs eKU
  grind

/-- For the radial displacement r + bcell/r², the isotropic elastic law gives the radial stress 3Ks − 4Gs·bcell/r³. -/
theorem radial_stress_in_spherical_shell (Ks Gs r ra bcell Ms ucell scell : ℝ) (hKs : 0 < Ks) (hGs : 0 < Gs) (hr : 0 < r)
    (hra : 0 < ra) (ebcell : bcell = 3 * Ks * ra ^ 3 / (4 * Gs)) (eMs : Ms = Ks + 4 * Gs / 3)
    (eucell : ucell = r + bcell / r ^ 2)
    (escell : scell = Ms * deriv (fun r ↦ r + 3 * Ks * ra ^ 3 / (4 * Gs) / r ^ 2) r + 2 * (Ks - 2 * Gs / 3) * ucell / r) :
    scell = 3 * Ks - 4 * Gs * bcell / r ^ 3 := by
  subst escell eucell eMs ebcell
  have hder : HasDerivAt (fun r ↦ r + 3 * Ks * ra ^ 3 / (4 * Gs) / r ^ 2) _ r :=
    (hasDerivAt_id' _).fun_add ((hasDerivAt_const _ (3 * Ks * ra ^ 3 / (4 * Gs))).fun_div ((hasDerivAt_id' _).fun_pow 2) (by positivity))
  rw [hder.deriv]
  field_simp
  ring

/-- At the outer surface of the hollow spherical cell, the ratio of radial stress to the cell's dilatation 3u/rb equals the bulk modulus bound formula at porosity ra³/rb³. -/
theorem hollow_sphere_stiffness_eq_bulk_bound (Ks Gs ra rb : ℝ) (hKs : 0 < Ks) (hGs : 0 < Gs) (hra : 0 < ra) (hrb : 0 < rb) :
    ((Ks + 4 * Gs / 3) * deriv (fun r ↦ r + 3 * Ks * ra ^ 3 / (4 * Gs) / r ^ 2) rb + 2 * (Ks - 2 * Gs / 3) * (rb + 3 * Ks * ra ^ 3 / (4 * Gs) / rb ^ 2) / rb) / (3 * (rb + 3 * Ks * ra ^ 3 / (4 * Gs) / rb ^ 2) / rb) = 4 * Gs * Ks * (1 - ra ^ 3 / rb ^ 3) / (4 * Gs + 3 * (ra ^ 3 / rb ^ 3) * Ks) := by
  have hder : HasDerivAt (fun r ↦ r + 3 * Ks * ra ^ 3 / (4 * Gs) / r ^ 2) _ rb :=
    (hasDerivAt_id' _).fun_add ((hasDerivAt_const _ (3 * Ks * ra ^ 3 / (4 * Gs))).fun_div ((hasDerivAt_id' _).fun_pow 2) (by positivity))
  rw [hder.deriv]
  field_simp
  ring

/-- The derivative of the trial bound on the shear modulus with respect to the stress amplitude t is por·(t/tG − 1). -/
theorem deriv_shear_bound_wrt_trial_stress (Ks Gs por t Bs tG : ℝ) (hKs : 0 < Ks) (hGs : 0 < Gs) (hpor : 0 < por) (ht : 0 < t)
    (hne : 1 - (1 - por) * Bs ≠ 0) (hne1 : tG ≠ 0)
    (eBs : Bs = 6 * (Ks + 2 * Gs) / (5 * (3 * Ks + 4 * Gs)))
    (etG : tG = 2 * Gs / (1 - (1 - por) * Bs)) :
    deriv (fun t ↦ Gs - por * t + por * t ^ 2 * (1 / (2 * Gs) - (1 - por) * (2 / (15 * (Ks + 4 * Gs / 3)) + 1 / (5 * Gs))) / 2) t = por * (t / tG - 1) := by
  subst etG eBs
  have hder : HasDerivAt (fun t ↦ Gs - por * t + por * t ^ 2 * (1 / (2 * Gs) - (1 - por) * (2 / (15 * (Ks + 4 * Gs / 3)) + 1 / (5 * Gs))) / 2) _ t :=
    (((hasDerivAt_id' _).const_mul por).const_sub Gs).fun_add (((((hasDerivAt_id' _).fun_pow 2).const_mul por).mul_const (1 / (2 * Gs) - (1 - por) * (2 / (15 * (Ks + 4 * Gs / 3)) + 1 / (5 * Gs)))).div_const 2)
  rw [hder.deriv]
  field_simp
  ring

/-- At the electric amplitude tP, the trial bound on the film's relative permittivity equals 1 + (1 − por)/(1/(kms − 1) + por/3). -/
theorem permittivity_bound_at_optimal_polarisation (por kms tP : ℝ) (hpor : 0 < por) (hkms : 0 < kms) (hne : 1 / (kms - 1) + por / 3 ≠ 0)
    (hne1 : kms - 1 ≠ 0) (etP : tP = 1 / (1 / (kms - 1) + por / 3)) :
    1 + 2 * (1 - por) * tP - (1 - por) * tP ^ 2 * (1 / (kms - 1) + por / 3) = 1 + (1 - por) / (1 / (kms - 1) + por / 3) := by
  subst etP
  field_simp
  ring

/-- The factor (1 − Pms)/(1 + Pms), which limits the ratio of film to matrix Young's modulus for a matrix Poisson ratio of 0.2, is written in terms of the permittivities ks and kms alone. -/
theorem modulus_limit_in_terms_of_permittivity (ks kms Pms : ℝ) (hks : 0 < ks) (hkms : 0 < kms) (hne : (kms - 1) * (ks + 2) ≠ 0)
    (hne1 : 1 + Pms ≠ 0) (hne2 : kms * ks + 5 * kms - 4 * ks - 2 ≠ 0)
    (ePms : Pms = 3 * (kms - ks) / ((kms - 1) * (ks + 2))) :
    (1 - Pms) / (1 + Pms) = (ks - 1) * (kms + 2) / (kms * ks + 5 * kms - 4 * ks - 2) := by
  subst ePms
  grind

end BoundsOnTheStiffnessAndPermittivity
